import Mathlib

/-!
# Optimum drift layer for a conductivity sublinear in the doping

A uniformly doped, fully depleted n-type layer (permittivity ep, elementary charge q) blocks the voltage Vs. Its field falls linearly from the critical value Es at the junction to r·Es at the substrate. Nr and Wr are its doping and thickness; N0s is the largest admissible doping. For on-state conductivity ∝ doping^se, resistance is least at r = 1/(1+2se) (taken as given here), with doping Nopts and thickness Wopts.

In the neutral on state, with nondegenerate electrons of density ns, no holes and constant mobility, the ionised donor fraction is 1/(1+ns/Ks), where Ks = (N_C/g)·exp(−Δ/kT) (conduction-band effective density of states N_C, donor degeneracy g, donor depth Δ, thermal energy kT). Na is the fixed ionised acceptor density, Ncomp the net doping (donors minus acceptors). Without acceptors, the local exponent d ln(conductivity)/d ln(doping) replaces se and equals 1/(2−f), f being the optimum layer's ionised fraction.
-/

open Real

namespace OptimumDriftLayerForAConductivity

/-- A layer with doping Nr = N0s·(1−r²) and thickness Wr = 2Vs/(Es·(1+r)), where N0s = ep·Es²/(2q·Vs), has the field Es − q·Nr·Wr/ep = r·Es at the substrate. -/
theorem substrate_field_eq_ratio_mul_critical_field (Es Vs ep q r N0s Nr Wr : ℝ) (hEs : 0 < Es) (hVs : 0 < Vs) (hep : 0 < ep) (hq : 0 < q)
    (hr : 0 < r) (eN0s : N0s = ep * Es ^ 2 / (2 * q * Vs)) (eNr : Nr = N0s * (1 - r ^ 2))
    (eWr : Wr = 2 * Vs / (Es * (1 + r))) :
    Es - q * Nr * Wr / ep = r * Es := by
  subst eWr eNr eN0s
  field_simp
  ring

/-- The doping 2ep·(Es·Wr − Vs)/(q·Wr²), at which a layer of thickness Wr = 2Vs/(Es·(1+r)) holds Vs with junction field Es, equals Nr = N0s·(1−r²). -/
theorem doping_from_thickness_and_blocking_voltage (Es Vs ep q r N0s Nr Wr : ℝ) (hEs : 0 < Es) (hVs : 0 < Vs) (hep : 0 < ep) (hq : 0 < q)
    (hr : 0 < r) (eN0s : N0s = ep * Es ^ 2 / (2 * q * Vs)) (eNr : Nr = N0s * (1 - r ^ 2))
    (eWr : Wr = 2 * Vs / (Es * (1 + r))) :
    2 * ep * (Es * Wr - Vs) / (q * Wr ^ 2) = Nr := by
  subst eWr eNr eN0s
  field_simp
  ring

/-- At r = 1/(1+2se), the thickness 2Vs/(Es·(1+r)) equals Wopts = (1+2se)·Vs/((1+se)·Es). -/
theorem thickness_at_optimum_field_ratio (Es Vs se Wopts : ℝ) (hEs : 0 < Es) (hVs : 0 < Vs) (hse : 0 < se)
    (eWopts : Wopts = (1 + 2 * se) * Vs / ((1 + se) * Es)) :
    2 * Vs / (Es * (1 + 1 / (1 + 2 * se))) = Wopts := by
  subst eWopts
  field_simp
  ring

/-- At r = 1/(1+2se), the doping (1−r²)·ep·Es²/(2q·Vs) equals Nopts = 2se·(1+se)·ep·Es²/((1+2se)²·q·Vs). -/
theorem doping_at_optimum_field_ratio (Es Vs ep q se Nopts : ℝ) (hEs : 0 < Es) (hVs : 0 < Vs) (hep : 0 < ep) (hq : 0 < q)
    (hse : 0 < se)
    (eNopts : Nopts = 2 * se * (1 + se) * ep * Es ^ 2 / ((1 + 2 * se) ^ 2 * q * Vs)) :
    ep * Es ^ 2 / (2 * q * Vs) * (1 - (1 / (1 + 2 * se)) ^ 2) = Nopts := by
  subst eNopts
  field_simp
  ring

/-- The layer with doping Nopts and thickness Wopts has the field Es/(1+2se) at the substrate. -/
theorem substrate_field_of_optimum_layer (Es Vs ep q se Nopts Wopts : ℝ) (hEs : 0 < Es) (hVs : 0 < Vs) (hep : 0 < ep) (hq : 0 < q)
    (hse : 0 < se)
    (eNopts : Nopts = 2 * se * (1 + se) * ep * Es ^ 2 / ((1 + 2 * se) ^ 2 * q * Vs))
    (eWopts : Wopts = (1 + 2 * se) * Vs / ((1 + se) * Es)) :
    Es - q * Nopts * Wopts / ep = Es / (1 + 2 * se) := by
  subst eWopts eNopts
  field_simp
  ring

/-- For the net doping Ncomp = ns + ns·(ns+Na)/Ks, the ionised donor density (Ncomp+Na)/(1+ns/Ks) equals the density ns + Na of electrons and ionised acceptors. -/
theorem compensated_net_doping_satisfies_neutrality (Ks ns Na Ncomp : ℝ) (hKs : 0 < Ks) (hns : 0 < ns) (hNa : 0 < Na)
    (eNcomp : Ncomp = ns + ns * (ns + Na) / Ks) :
    (Ncomp + Na) / (1 + ns / Ks) = ns + Na := by
  subst eNcomp
  field_simp
  ring

/-- For Ncomp = ns + ns·(ns+Na)/Ks, the local exponent Ncomp/(ns·dNcomp/dns), taken at fixed Na and Ks, equals (Ks+Na+ns)/(Ks+Na+2ns). -/
theorem local_exponent_with_compensation (Ks ns Na Ncomp : ℝ) (hKs : 0 < Ks) (hns : 0 < ns) (hNa : 0 < Na)
    (hne : ns * deriv (fun ns ↦ ns + ns * (ns + Na) / Ks) ns ≠ 0)
    (eNcomp : Ncomp = ns + ns * (ns + Na) / Ks) :
    Ncomp / (ns * deriv (fun ns ↦ ns + ns * (ns + Na) / Ks) ns) = (Ks + Na + ns) / (Ks + Na + 2 * ns) := by
  subst eNcomp
  have hder : HasDerivAt (fun ns ↦ ns + ns * (ns + Na) / Ks) _ ns :=
    (hasDerivAt_id' _).fun_add (((hasDerivAt_id' _).fun_mul ((hasDerivAt_id' _).add_const Na)).div_const Ks)
  rw [hder.deriv]
  field_simp
  ring

/-- With the exponent se = 1/(2−f), the substrate-to-junction field ratio 1/(1+2se) equals (2−f)/(4−f). -/
theorem optimum_field_ratio_in_terms_of_ionised_fraction (f : ℝ) (hf : 0 < f) (hne : 1 + 2 / (2 - f) ≠ 0) (hne1 : 2 - f ≠ 0) (hne2 : 4 - f ≠ 0) :
    1 / (1 + 2 / (2 - f)) = (2 - f) / (4 - f) := by
  grind

/-- With the exponent se = 1/(2−f), the thickness (1+2se)·Vs/((1+se)·Es) equals ((4−f)/(3−f))·Vs/Es. -/
theorem optimum_thickness_in_terms_of_ionised_fraction (Es Vs f : ℝ) (hEs : 0 < Es) (hVs : 0 < Vs) (hf : 0 < f)
    (hne : (1 + 1 / (2 - f)) * Es ≠ 0) (hne1 : 2 - f ≠ 0) (hne2 : 3 - f ≠ 0) :
    (1 + 2 * (1 / (2 - f))) * Vs / ((1 + 1 / (2 - f)) * Es) = (4 - f) / (3 - f) * Vs / Es := by
  grind

/-- With the exponent se = 1/(2−f), the doping 2se·(1+se)·ep·Es²/((1+2se)²·q·Vs) equals 4(3−f)/(4−f)² times N0s = ep·Es²/(2q·Vs). -/
theorem optimum_doping_in_terms_of_ionised_fraction (Es Vs ep q f N0s : ℝ) (hEs : 0 < Es) (hVs : 0 < Vs) (hep : 0 < ep) (hq : 0 < q)
    (hf : 0 < f) (hne : (1 + 2 * (1 / (2 - f))) ^ 2 * q * Vs ≠ 0) (hne1 : 2 - f ≠ 0)
    (hne2 : (4 - f) ^ 2 ≠ 0) (eN0s : N0s = ep * Es ^ 2 / (2 * q * Vs)) :
    2 * (1 / (2 - f)) * (1 + 1 / (2 - f)) * ep * Es ^ 2 / ((1 + 2 * (1 / (2 - f))) ^ 2 * q * Vs) = 4 * (3 - f) / (4 - f) ^ 2 * N0s := by
  subst eN0s
  field_simp
  ring

end OptimumDriftLayerForAConductivity
